import Mathlib

/-!
# Standing-wave modulation and deprotection in a photoresist

Light falls vertically through a non-absorbing resist onto a substrate that reflects the field with amplitude −r. The incident and reflected waves form a standing wave, with intensity measured in units of the incident wave's intensity.

In the bake that follows, acid diffuses with a constant coefficient D and is not consumed, while it removes immobile protecting groups. The point considered is a lateral maximum of an acid image without vertical ripple. There, t is the bake time, m the initial lateral modulation, and g = q²D its decay rate, with q = 2π/pitch. hx is the acid concentration divided by its mean, kr the deprotection rate coefficient times that mean concentration, and Mx the remaining fraction of protecting groups.
-/

open Real

namespace StandingWaveModulationAndDeprotectionIn

/-- For a standing wave with maximum intensity (1 + r)² and minimum intensity (1 − r)², the modulation (max − min)/(max + min) equals 2r/(1 + r²). -/
theorem standing_wave_modulation_from_intensity_extrema (r : ℝ) (hr : 0 < r) (hne : (1 + r) ^ 2 + (1 - r) ^ 2 ≠ 0) :
    ((1 + r) ^ 2 - (1 - r) ^ 2) / ((1 + r) ^ 2 + (1 - r) ^ 2) = 2 * r / (1 + r ^ 2) := by
  field_simp
  ring

/-- The remaining fraction of protecting groups exp(−kr·(t + m·(1 − exp(−g·t))/g)) has the time derivative −kr·hx·Mx, where the relative acid concentration is hx = 1 + m·exp(−g·t). -/
theorem protected_fraction_satisfies_deprotection_rate_law (t g kr m Mx hx : ℝ) (ht : 0 < t) (hg : 0 < g) (hkr : 0 < kr) (hm : 0 < m)
    (eMx : Mx = exp ((-kr) * (t + m * (1 - exp ((-g) * t)) / g)))
    (ehx : hx = 1 + m * exp ((-g) * t)) :
    deriv (fun t ↦ exp ((-kr) * (t + m * (1 - exp ((-g) * t)) / g))) t = (-kr) * hx * Mx := by
  subst ehx eMx
  have hder : HasDerivAt (fun t ↦ exp ((-kr) * (t + m * (1 - exp ((-g) * t)) / g))) _ t :=
    (((hasDerivAt_id' _).fun_add (((((hasDerivAt_id' _).const_mul (-g)).exp.const_sub 1).const_mul m).div_const g)).const_mul (-kr)).exp
  rw [hder.deriv]
  field_simp

end StandingWaveModulationAndDeprotectionIn
